import Mathlib

/-!
# Odd-mode waves on a lossless differential cable and their reflection at the driver

A driver sends a differential signal down a uniform, symmetric, lossless pair of wires. The odd-mode voltage v is half the voltage between the wires, and the odd-mode current i is counted toward the receiver. Z is the single-ended impedance (the differential impedance is 2Z), vel the odd-mode speed, x the distance from the driver and tt the time. Per wire and unit length, the inductance is Z/vel and the capacitance 1/(Z·vel). A forward wave f and a returning wave r give v = f(tt − x/vel) + r(tt + x/vel) and Z·i = f(tt − x/vel) − r(tt + x/vel). The first two theorems use the example f(s) = exp(−s²), r(s) = sin(s)/3 in dimensionless units. Rs is the driver's resistance per output, and Gam = (Rs − Z)/(Rs + Z) its reflection coefficient f/r. Z, vel, x, tt and Rs are positive.
-/

open Real

namespace OddModeWavesOnALossless

/-- For the example of a Gaussian forward wave and a sinusoidal returning wave, the odd-mode voltage and current satisfy the telegrapher's equation ∂v/∂x = −(Z/vel)·∂i/∂tt. -/
theorem example_wave_satisfies_telegrapher_voltage_equation (Z x tt vel : ℝ) (hZ : 0 < Z) (hx : 0 < x) (htt : 0 < tt) (hvel : 0 < vel) :
    deriv (fun x ↦ exp (-(tt - x / vel) ^ 2) + sin (tt + x / vel) / 3) x = (-(Z / vel)) * deriv (fun tt ↦ (exp (-(tt - x / vel) ^ 2) - sin (tt + x / vel) / 3) / Z) tt := by
  have hder1 : HasDerivAt (fun x ↦ exp (-(tt - x / vel) ^ 2) + sin (tt + x / vel) / 3) _ x :=
    ((((hasDerivAt_id' _).div_const vel).const_sub tt).fun_pow 2).fun_neg.exp.fun_add ((((hasDerivAt_id' _).div_const vel).const_add tt).sin.div_const 3)
  have hder2 : HasDerivAt (fun tt ↦ (exp (-(tt - x / vel) ^ 2) - sin (tt + x / vel) / 3) / Z) _ tt :=
    ((((hasDerivAt_id' _).sub_const (x / vel)).fun_pow 2).fun_neg.exp.fun_sub (((hasDerivAt_id' _).add_const (x / vel)).sin.div_const 3)).div_const Z
  rw [hder1.deriv, hder2.deriv]
  field_simp
  ring

/-- For the same example waves, the odd-mode voltage and current satisfy the telegrapher's equation ∂i/∂x = −(∂v/∂tt)/(Z·vel). -/
theorem example_wave_satisfies_telegrapher_current_equation (Z x tt vel : ℝ) (hZ : 0 < Z) (hx : 0 < x) (htt : 0 < tt) (hvel : 0 < vel) :
    deriv (fun x ↦ (exp (-(tt - x / vel) ^ 2) - sin (tt + x / vel) / 3) / Z) x = (-deriv (fun tt ↦ exp (-(tt - x / vel) ^ 2) + sin (tt + x / vel) / 3) tt) / (Z * vel) := by
  have hder1 : HasDerivAt (fun x ↦ (exp (-(tt - x / vel) ^ 2) - sin (tt + x / vel) / 3) / Z) _ x :=
    (((((hasDerivAt_id' _).div_const vel).const_sub tt).fun_pow 2).fun_neg.exp.fun_sub ((((hasDerivAt_id' _).div_const vel).const_add tt).sin.div_const 3)).div_const Z
  have hder2 : HasDerivAt (fun tt ↦ exp (-(tt - x / vel) ^ 2) + sin (tt + x / vel) / 3) _ tt :=
    (((hasDerivAt_id' _).sub_const (x / vel)).fun_pow 2).fun_neg.exp.fun_add (((hasDerivAt_id' _).add_const (x / vel)).sin.div_const 3)
  rw [hder1.deriv, hder2.deriv]
  ring

/-- A returning wave of unit amplitude and its reflection of amplitude Gam = (Rs − Z)/(Rs + Z) give a voltage v = Gam + 1 and a current i = (Gam − 1)/Z that satisfy the condition v = −Rs·i at the driver. -/
theorem reflection_coefficient_satisfies_driver_boundary_condition (Z Rs Gam : ℝ) (hZ : 0 < Z) (hRs : 0 < Rs) (eGam : Gam = (Rs - Z) / (Rs + Z)) :
    Gam + 1 = (-Rs) * (Gam - 1) / Z := by
  subst eGam
  field_simp
  ring

end OddModeWavesOnALossless
